import Mathlib

/-!
# Sensitivity of a lattice-plane expansion rate to the two Bragg angles

One X-ray reflection of a crystal is recorded at the same wavelength λ at two temperatures, T_lo and T_hi = T_lo + ΔT. The symbols th1 and th2 are its Bragg angles θ (half the scattering angle 2θ, in radians) at T_lo and T_hi. The premises are Bragg's law λ = 2d sin θ, with d the plane spacing, and that Q = 1/d² = 4 sin²θ/λ² is linear in the temperature T. The expansion rate y, the derivative of ln d with respect to T at the mean temperature, then satisfies y·ΔT = (Q_lo − Q_hi)/(Q_lo + Q_hi). The symbol Ys is this dimensionless product y·ΔT, and the theorems take Ys = (sin²th1 − sin²th2)/(sin²th1 + sin²th2) as a hypothesis. Its partial derivatives carry errors of the angles to y to first order, with ΔT held fixed.
-/

open Real

namespace SensitivityOfALatticePlaneExpansion

/-- For positive Bragg angles with sin th1 ≠ 0, the derivative of Ys = y·ΔT with respect to the low-temperature angle th1, at fixed th2, is (1 − Ys²) cot th1. -/
theorem expansion_deriv_wrt_low_temperature_bragg_angle (th1 th2 Ys : ℝ) (hth1 : 0 < th1) (hth2 : 0 < th2)
    (hne : (sin th1) ^ 2 + (sin th2) ^ 2 ≠ 0) (hne1 : sin th1 ≠ 0)
    (eYs : Ys = ((sin th1) ^ 2 - (sin th2) ^ 2) / ((sin th1) ^ 2 + (sin th2) ^ 2)) :
    deriv (fun th1 ↦ ((sin th1) ^ 2 - (sin th2) ^ 2) / ((sin th1) ^ 2 + (sin th2) ^ 2)) th1 = (1 - Ys ^ 2) * cos th1 / sin th1 := by
  subst eYs
  have hder : HasDerivAt (fun th1 ↦ ((sin th1) ^ 2 - (sin th2) ^ 2) / ((sin th1) ^ 2 + (sin th2) ^ 2)) _ th1 :=
    (((hasDerivAt_id' _).sin.fun_pow 2).sub_const ((sin th2) ^ 2)).fun_div (((hasDerivAt_id' _).sin.fun_pow 2).add_const ((sin th2) ^ 2)) hne
  rw [hder.deriv]
  field_simp
  ring

/-- For positive Bragg angles with sin th2 ≠ 0, the derivative of Ys = y·ΔT with respect to the high-temperature angle th2, at fixed th1, is −(1 − Ys²) cot th2. -/
theorem expansion_deriv_wrt_high_temperature_bragg_angle (th1 th2 Ys : ℝ) (hth1 : 0 < th1) (hth2 : 0 < th2)
    (hne : (sin th1) ^ 2 + (sin th2) ^ 2 ≠ 0) (hne1 : sin th2 ≠ 0)
    (eYs : Ys = ((sin th1) ^ 2 - (sin th2) ^ 2) / ((sin th1) ^ 2 + (sin th2) ^ 2)) :
    deriv (fun th2 ↦ ((sin th1) ^ 2 - (sin th2) ^ 2) / ((sin th1) ^ 2 + (sin th2) ^ 2)) th2 = (-(1 - Ys ^ 2)) * cos th2 / sin th2 := by
  subst eYs
  have hder : HasDerivAt (fun th2 ↦ ((sin th1) ^ 2 - (sin th2) ^ 2) / ((sin th1) ^ 2 + (sin th2) ^ 2)) _ th2 :=
    (((hasDerivAt_id' _).sin.fun_pow 2).const_sub ((sin th1) ^ 2)).fun_div (((hasDerivAt_id' _).sin.fun_pow 2).const_add ((sin th1) ^ 2)) hne
  rw [hder.deriv]
  field_simp
  ring

end SensitivityOfALatticePlaneExpansion
